import Mathlib

/-!
# Charge sharing in DRAM row copy

A DRAM row is copied by opening destination cells on a bitline that is already connected to a source cell. The bitline floats, no charge leaks away, surrounding potentials stay fixed, and charge flows until all connected cells and the bitline have one voltage, the shared voltage. All capacitances are constant.

C is the capacitance of one cell, Cb that of the bitline without cells, and r = Cb/C. U is the supply voltage: a stored 1 is a cell voltage U, a stored 0 is 0. M is the number of destination cells opened on the bitline, treated as a real number, and k is the number of them that already hold 1. b is the initial bitline voltage divided by U, s is the number of source cells, and d is the amplifier offset, which puts the decision threshold at U/2 + d. Unless stated otherwise, the bitline and one source cell start at U and the destination cells at 0.
-/

open Real

namespace ChargeSharingInDramRowCopy

/-- The shared voltage for M destination cells, minus U/2, equals U/2 times (Cb + C − M·C)/(Cb + (M + 1)·C). -/
theorem shared_voltage_minus_half_supply (Cb C U M : ℝ) (hCb : 0 < Cb) (hC : 0 < C) (hU : 0 < U) (hM : 0 < M) :
    U * (Cb + C) / (Cb + (M + 1) * C) - U / 2 = U / 2 * (Cb + C - M * C) / (Cb + (M + 1) * C) := by
  field_simp
  ring

/-- For one destination cell, the shared voltage minus U/2 equals U/2 times r/(r + 2). -/
theorem single_destination_voltage_minus_half_supply (U r : ℝ) (hU : 0 < U) (hr : 0 < r) :
    U * (r + 1) / (r + 2) - U / 2 = U / 2 * r / (r + 2) := by
  field_simp
  ring

/-- If k destination cells already hold 1 and the total number of destination cells is 1 + r + 2k, the shared voltage is half the supply voltage. -/
theorem half_supply_with_mixed_destinations (r k : ℝ) (hr : 0 < r) (hk : 0 < k) :
    (r + 1 + k) / (r + 1 + (1 + r + 2 * k)) = 1 / 2 := by
  field_simp
  ring

/-- With the bitline and source cell starting at 0 and all M destination cells at U, the shared voltage is U minus the shared voltage for the opposite starting values. -/
theorem shared_voltage_of_inverted_data (Cb C U M : ℝ) (hCb : 0 < Cb) (hC : 0 < C) (hU : 0 < U) (hM : 0 < M) :
    U * M * C / (Cb + (M + 1) * C) = U - U * (Cb + C) / (Cb + (M + 1) * C) := by
  field_simp
  ring

/-- If the bitline starts at b·U and the number of destination cells is 1 + (2b − 1)·r, the shared voltage is half the supply voltage. -/
theorem half_supply_with_partly_charged_bitline (r b : ℝ) (hr : 0 < r) (hb : 0 < b) (hne : r + 1 + 1 + (2 * b - 1) * r ≠ 0) :
    (b * r + 1) / (r + 1 + 1 + (2 * b - 1) * r) = 1 / 2 := by
  grind

/-- If the number of destination cells is (1 + r)(U − 2d)/(U + 2d), the shared voltage equals the decision threshold U/2 + d. -/
theorem shared_voltage_at_offset_threshold (U r d : ℝ) (hU : 0 < U) (hr : 0 < r) (hd : 0 < d)
    (hne : 1 + r + (1 + r) * (U - 2 * d) / (U + 2 * d) ≠ 0) :
    U * (1 + r) / (1 + r + (1 + r) * (U - 2 * d) / (U + 2 * d)) = U / 2 + d := by
  grind

/-- With s source cells and the bitline starting at U and r + s − 1 destination cells at 0, the shared voltage minus U/2 equals U/2 divided by 2(r + s) − 1. -/
theorem multi_source_voltage_minus_half_supply (U r s : ℝ) (hU : 0 < U) (hr : 0 < r) (hs : 0 < s) (hne : r + s + (r + s - 1) ≠ 0)
    (hne1 : 2 * (r + s) - 1 ≠ 0) :
    U * (r + s) / (r + s + (r + s - 1)) - U / 2 = U / 2 / (2 * (r + s) - 1) := by
  grind

end ChargeSharingInDramRowCopy
